import Mathlib

/-!
# Sense-transistor width and the signal-to-offset ratio of a DRAM bitline

A DRAM cell shares its signal charge q with a bitline carrying a sense transistor of gate width W. With linear capacitors and no leakage, the signal is q/(C + g·W), where C is the fixed capacitance (bitline plus cell) and g is the transistor's capacitance per unit gate width. The transistor consists of n equal parallel fingers. Their independent, zero-mean threshold differences against a reference transistor average to an offset whose standard deviation is proportional to 1/√W at fixed gate length. The signal-to-offset ratio, the signal divided by this standard deviation, is therefore proportional to √W/(C + g·W). At fixed finger width, r is C divided by the capacitance of one finger, and the inverse square of the ratio is proportional to (r + n)²/n. In the theorems, all variables, including n, are positive real numbers.
-/

open Real

namespace SenseTransistorWidthAndTheSignal

/-- When the fixed capacitance equals that of two fingers, the inverse square of the signal-to-offset ratio is proportional to (n + 2)²/n. This expression equals 8 + (n − 2)²/n. -/
theorem finger_count_completed_square (n : ℝ) (hn : 0 < n) :
    (n + 2) ^ 2 / n = 8 + (n - 2) ^ 2 / n := by
  field_simp
  ring

/-- The expression (C + g·W)²/W, proportional to the inverse square of the signal-to-offset ratio, equals the width-independent term 4·g·C plus (C − g·W)²/W. -/
theorem gate_width_completed_square (W C g : ℝ) (hW : 0 < W) (hC : 0 < C) (hg : 0 < g) :
    (C + g * W) ^ 2 / W = 4 * g * C + (C - g * W) ^ 2 / W := by
  field_simp
  ring

/-- The derivative of √W/(C + g·W) with respect to the gate width W vanishes at W = C/g, where the transistor capacitance equals the fixed capacitance. -/
theorem signal_to_offset_stationary_at_matched_capacitance (C g : ℝ) (hC : 0 < C) (hg : 0 < g) :
    deriv (fun W ↦ √W / (C + g * W)) (C / g) = 0 := by
  have hder : HasDerivAt (fun W ↦ √W / (C + g * W)) _ (C / g) :=
    ((hasDerivAt_id' _).sqrt (by positivity)).fun_div (((hasDerivAt_id' _).const_mul g).const_add C) (by positivity)
  rw [hder.deriv]
  grind

/-- The expression (r + n)²/n is proportional to the inverse square of the signal-to-offset ratio. Its value for n fingers minus its value for n + 1 fingers equals r²/(n(n + 1)) − 1. -/
theorem inverse_square_ratio_difference_on_adding_finger (r n : ℝ) (hr : 0 < r) (hn : 0 < n) :
    (r + n) ^ 2 / n - (r + n + 1) ^ 2 / (n + 1) = r ^ 2 / (n * (n + 1)) - 1 := by
  field_simp
  ring

end SenseTransistorWidthAndTheSignal
